import Mathlib

/-!
# Forward and backward steps of velocity Verlet and RK4 on oscillators

Two integrators are applied to oscillators, with positive step sizes.

First, an oscillator with acceleration −q³ is advanced from position q and velocity v by a time step tau. A half step of symplectic Euler (kick, then drift) gives velocity vhalf and position qhalf. A half step of its adjoint (drift, then kick) gives position qnew and velocity vnew.

Second, the fourth-order Runge–Kutta method (RK4) is applied with step h to a harmonic CO₂ bend of angular frequency ω, and th is θ=ωh. We take as given that one step multiplies the state (bend coordinate, velocity/ω) by cc·I+ss·J, where I is the identity, J has rows (0,1) and (−1,0), cc=1−θ²/2+θ⁴/24 and ss=θ−θ³/6. A step forward and then back therefore multiplies the state by cc²+ss². The symbol gg denotes 1−θ⁶/72+θ⁸/576.
-/

open Real

namespace ForwardAndBackwardStepsOfVelocity

/-- For the acceleration −q³, a half kick followed by two half drifts gives the velocity Verlet position update, qnew = q + tau·v − (tau²/2)·q³. -/
theorem half_steps_give_verlet_position (tau q v vhalf qhalf qnew : ℝ) (htau : 0 < tau) (evhalf : vhalf = v - tau / 2 * q ^ 3)
    (eqhalf : qhalf = q + tau / 2 * vhalf) (eqnew : qnew = qhalf + tau / 2 * vhalf) :
    qnew = q + tau * v - tau ^ 2 / 2 * q ^ 3 := by
  subst eqnew eqhalf evhalf
  ring

/-- After a half kick, two half drifts and another half kick, the velocity has changed by tau times the mean of the initial and final accelerations, −q³ and −qnew³. This is the velocity Verlet velocity update. -/
theorem half_steps_give_verlet_velocity (tau q v vhalf qhalf qnew vnew : ℝ) (htau : 0 < tau)
    (evhalf : vhalf = v - tau / 2 * q ^ 3) (eqhalf : qhalf = q + tau / 2 * vhalf)
    (eqnew : qnew = qhalf + tau / 2 * vhalf) (evnew : vnew = vhalf - tau / 2 * qnew ^ 3) :
    vnew = v + tau / 2 * ((-q ^ 3) - qnew ^ 3) := by
  subst evnew eqnew eqhalf evhalf
  ring

/-- For the acceleration −q³, the velocity Verlet position update with step −tau, applied to the result (qnew, vnew) of a forward step, returns exactly the initial position q. -/
theorem verlet_backward_step_restores_position (tau q v vhalf qhalf qnew vnew : ℝ) (htau : 0 < tau)
    (evhalf : vhalf = v - tau / 2 * q ^ 3) (eqhalf : qhalf = q + tau / 2 * vhalf)
    (eqnew : qnew = qhalf + tau / 2 * vhalf) (evnew : vnew = vhalf - tau / 2 * qnew ^ 3) :
    qnew - tau * vnew - tau ^ 2 / 2 * qnew ^ 3 = q := by
  subst evnew eqnew eqhalf evhalf
  ring

/-- The RK4 round-trip factor cc² + ss² for the harmonic bend equals gg = 1 − θ⁶/72 + θ⁸/576. -/
theorem rk4_round_trip_factor (th cc gg ss : ℝ) (hth : 0 < th) (ecc : cc = 1 - th ^ 2 / 2 + th ^ 4 / 24)
    (egg : gg = 1 - th ^ 6 / 72 + th ^ 8 / 576) (ess : ss = th - th ^ 3 / 6) :
    cc ^ 2 + ss ^ 2 = gg := by
  subst ess egg ecc
  ring

/-- The deviation gg − 1 of the RK4 round-trip factor from one equals θ⁶(θ² − 8)/576. -/
theorem rk4_round_trip_defect_factorization (th gg : ℝ) (hth : 0 < th) (egg : gg = 1 - th ^ 6 / 72 + th ^ 8 / 576) :
    gg - 1 = th ^ 6 * (th ^ 2 - 8) / 576 := by
  subst egg
  ring

end ForwardAndBackwardStepsOfVelocity
